import Mathlib

/-!
# Two-layer leakage stack: voltage drops and field slopes of tunnelling and hopping

Two planar layers without interior charge, each with a uniform field, lie in series: layer 1 at the cathode, layer 2 at the anode. Their capacitances per area are ca and cb, sg is the interface sheet charge density, and vv is the applied voltage minus a constant offset. The drops V₁, V₂ obey V₁ + V₂ = vv and Gauss's law ca·V₁ − cb·V₂ = sg.

Below, f is the field in the layer considered. Layer 1 carries the Fowler–Nordheim current density Ks·f²·exp(−Bs/f), with constant prefactor Ks and characteristic field Bs. Layer 2 carries a hopping current density equal to a constant times exp(−bt·Ws)·sinh(bt·ls·f/2), where bt = 1/(kT), Ws is the barrier energy, and ls = qℓ is the elementary charge times the hop distance. A field slope is ∂(ln J)/∂f at fixed temperature, for current density J. All variables, including sg, are taken positive.
-/

open Real

namespace TwoLayerLeakageStackVoltageDrops

/-- The drops V₁ = (cb·vv + sg)/(ca + cb) and V₂ = (ca·vv − sg)/(ca + cb) add up to vv. -/
theorem voltage_drops_sum_to_total (ca cb sg vv : ℝ) (hca : 0 < ca) (hcb : 0 < cb) (hsg : 0 < sg) (hvv : 0 < vv) :
    (cb * vv + sg) / (ca + cb) + (ca * vv - sg) / (ca + cb) = vv := by
  field_simp
  ring

/-- The drops V₁ = (cb·vv + sg)/(ca + cb) and V₂ = (ca·vv − sg)/(ca + cb) satisfy Gauss's law at the interface, ca·V₁ − cb·V₂ = sg. -/
theorem voltage_drops_satisfy_interface_gauss_law (ca cb sg vv : ℝ) (hca : 0 < ca) (hcb : 0 < cb) (hsg : 0 < sg) (hvv : 0 < vv) :
    ca * (cb * vv + sg) / (ca + cb) - cb * (ca * vv - sg) / (ca + cb) = sg := by
  field_simp
  ring

/-- The logarithm of the Fowler–Nordheim current density has derivative 2/f + Bs/f² with respect to the field f. -/
theorem fowler_nordheim_field_slope (f Bs Ks : ℝ) (hf : 0 < f) (hBs : 0 < Bs) (hKs : 0 < Ks) :
    deriv (fun f ↦ log (Ks * f ^ 2 * exp ((-Bs) / f))) f = 2 / f + Bs / f ^ 2 := by
  have hder : HasDerivAt (fun f ↦ log (Ks * f ^ 2 * exp ((-Bs) / f))) _ f :=
    ((((hasDerivAt_id' _).fun_pow 2).const_mul Ks).fun_mul ((hasDerivAt_const _ (-Bs)).fun_div (hasDerivAt_id' _) (by positivity)).exp).log (by positivity)
  rw [hder.deriv]
  field_simp
  ring

/-- At fixed temperature, the logarithm of the hopping current density, taken without its constant prefactor, has derivative (bt·ls/2)·coth(bt·ls·f/2) with respect to the field f. -/
theorem hopping_field_slope (f bt ls Ws : ℝ) (hf : 0 < f) (hbt : 0 < bt) (hls : 0 < ls) (hWs : 0 < Ws) :
    deriv (fun f ↦ log (exp ((-bt) * Ws) * sinh (bt * ls * f / 2))) f = bt * ls / 2 / tanh (bt * ls * f / 2) := by
  have hder : HasDerivAt (fun f ↦ log (exp ((-bt) * Ws) * sinh (bt * ls * f / 2))) _ f :=
    ((((hasDerivAt_id' _).const_mul (bt * ls)).div_const 2).sinh.const_mul (exp ((-bt) * Ws))).log (by positivity)
  rw [hder.deriv]
  rw [Real.tanh_eq_sinh_div_cosh]
  field_simp

end TwoLayerLeakageStackVoltageDrops
